# Hat-averaging a continuous charge makes the one-dimensional three-point Poisson equation exact at the nodes

The three-point Poisson equation on a one-dimensional grid takes a charge value at each interior node as its right-hand side. The density at the node is one choice. Another is the average of the density over the two neighbouring cells, weighted by a hat that falls linearly from the node to zero at its neighbours. For a continuous density and exact boundary potentials, the second choice gives grid potentials with no discretisation error at the nodes. This applies to the electrostatic step of a layered-device or slab calculation when the charge is given, depends continuously on one coordinate and sits in a uniform medium, and the potentials at both ends are known.

```lean
import Mathlib

open MeasureTheory

namespace HatAveragedPoisson

noncomputable section
```

## The charge assigned to a node

Let $u$ be the potential, $E=-u'$ the field and $\rho=E'$ the charge density, in units where the permittivity is one, so that $-u''=\rho$. For grid spacing $h>0$, the hat average at $x$ is

$$\bar\rho_h(x)=\frac1{h^2}\int_{-h}^{h}(h-|s|)\,\rho(x+s)\,ds .$$

The weight $h-|s|$ has integral $h^2$, so a constant density is its own average.

```lean
/-- The hat-weighted average of a charge density `ρ` around `x`, for grid spacing `h > 0`. -/
def hatAverage (h : ℝ) (ρ : ℝ → ℝ) (x : ℝ) : ℝ :=
  (∫ s in (-h)..h, (h - |s|) * ρ (x + s)) / h ^ 2
```

## Taylor's formula with its remainder

Let $f=u''$ be continuous. For fixed $x$ and $h$, put $G(s)=(h-s)\,u'(x+s)+u(x+s)$. Then

$$G'(s)=-u'(x+s)+(h-s)f(x+s)+u'(x+s)=(h-s)f(x+s),$$

and integration from $0$ to $h$ gives

$$\int_0^h(h-s)f(x+s)\,ds=G(h)-G(0)=u(x+h)-u(x)-h\,u'(x).$$

Nothing here depends on the sign of $h$, since the integral is oriented.

```lean
/-- Taylor's formula to first order with integral remainder, for a step `h` of either sign. -/
theorem taylor_integral {u u' f : ℝ → ℝ} (hu : ∀ y, HasDerivAt u (u' y) y)
    (hu' : ∀ y, HasDerivAt u' (f y) y) (hf : Continuous f) (x h : ℝ) :
    ∫ s in (0 : ℝ)..h, (h - s) * f (x + s) = u (x + h) - u x - h * u' x := by
  -- an explicit antiderivative of the integrand
  have d : ∀ s ∈ Set.uIcc 0 h,
      HasDerivAt (fun s => (h - s) * u' (x + s) + u (x + s)) ((h - s) * f (x + s)) s := by
    intro s _
    have a := (hu (x + s)).comp_const_add x s
    have b := (hu' (x + s)).comp_const_add x s
    exact ((((hasDerivAt_id' s).const_sub h).fun_mul b).fun_add a).congr_deriv (by ring)
  rw [intervalIntegral.integral_eq_sub_of_hasDerivAt d
    (Continuous.intervalIntegrable (by fun_prop) _ _)]
  simp only [add_zero, sub_self, sub_zero, zero_mul, zero_add]
  ring
```

In Lean, `u'` is the name of a separate function, and `HasDerivAt u (u' y) y` says that $u$ has derivative $u'(y)$ at $y$. The two derivative hypotheses and `Continuous f` together say that $u$ is twice continuously differentiable on the whole line. The proof establishes $G'$ as `d` and then applies the fundamental theorem of calculus.

## The second difference as a hat integral

Taylor's formula for the step $-h$ reads

$$\int_0^{-h}(-h-s)f(x+s)\,ds=u(x-h)-u(x)+h\,u'(x).$$

Reversing the limits turns the left side into $\int_{-h}^0(h+s)f(x+s)\,ds$, and $h+s=h-|s|$ for $s\le0$. Adding the formula for $+h$ cancels the first derivatives:

$$u(x+h)-2u(x)+u(x-h)=\int_{-h}^{h}(h-|s|)\,u''(x+s)\,ds .$$

The hat is the Peano kernel of the second difference.

```lean
/-- Peano kernel formula: the second difference of `u` is the integral of its second
derivative `f` against the hat `h - |s|`. -/
theorem second_difference_eq_integral {u u' f : ℝ → ℝ} (hu : ∀ y, HasDerivAt u (u' y) y)
    (hu' : ∀ y, HasDerivAt u' (f y) y) (hf : Continuous f) {h : ℝ} (hh : 0 ≤ h) (x : ℝ) :
    u (x + h) - 2 * u x + u (x - h) = ∫ s in (-h)..h, (h - |s|) * f (x + s) := by
  have hc : Continuous fun s => f (x + s) := by fun_prop
  have hi : ∀ a b, IntervalIntegrable (fun s => (h - |s|) * f (x + s)) volume a b :=
    fun a b => ((continuous_const.sub continuous_abs).mul hc).intervalIntegrable a b
  -- each half of the hat is a Taylor remainder
  have r : ∫ s in (0 : ℝ)..h, (h - |s|) * f (x + s) = ∫ s in (0 : ℝ)..h, (h - s) * f (x + s) := by
    apply intervalIntegral.integral_congr
    intro s hs
    rw [Set.uIcc_of_le hh] at hs
    simp only [abs_of_nonneg hs.1]
  have l : ∫ s in (-h)..0, (h - |s|) * f (x + s)
      = ∫ s in (0 : ℝ)..(-h), (-h - s) * f (x + s) := by
    rw [intervalIntegral.integral_symm, ← intervalIntegral.integral_neg]
    apply intervalIntegral.integral_congr
    intro s hs
    rw [Set.uIcc_of_ge (by linarith : -h ≤ 0)] at hs
    simp only [abs_of_nonpos hs.2]
    ring
  rw [← intervalIntegral.integral_add_adjacent_intervals (hi (-h) 0) (hi 0 h), l, r,
    taylor_integral hu hu' hf x (-h), taylor_integral hu hu' hf x h, ← sub_eq_add_neg x h]
  ring
```

The equations `r` and `l` identify the right and left halves of the hat with the two Taylor remainders, and the integrals are then joined at $s=0$.

## The three-point Poisson equation

Putting $u''=-\rho$ into this formula and dividing by $-h^2$ gives

$$-\frac{u(x+h)-2u(x)+u(x-h)}{h^2}=\bar\rho_h(x).$$

```lean
/-- A potential `u` with field `E = -u'` and continuous charge `ρ = E'` satisfies, without error,
the three-point Poisson equation whose right-hand side is the hat average of `ρ`. -/
theorem three_point_poisson {u E ρ : ℝ → ℝ} (hE : ∀ y, HasDerivAt u (-E y) y)
    (hρ : ∀ y, HasDerivAt E (ρ y) y) (hc : Continuous ρ) {h : ℝ} (hh : 0 < h) (x : ℝ) :
    -(u (x + h) - 2 * u x + u (x - h)) / h ^ 2 = hatAverage h ρ x := by
  have p := second_difference_eq_integral (u' := fun y => -E y) (f := fun y => -ρ y) hE
    (fun y => (hρ y).fun_neg) hc.neg hh.le x
  simp only [mul_neg, intervalIntegral.integral_neg] at p
  rw [hatAverage, p, neg_neg]
```

The hypotheses `hE` and `hρ` are $u'=-E$ and $E'=\rho$ at every point, and `hc` is the continuity of the density.

It would not be enough to require $-u''=\rho$ everywhere except at one point. Take $u(x)=-|x|/2$, the potential of a unit sheet of charge at the origin, with the density function set to $\rho=0$ everywhere. Then $-u''=\rho$ holds except at $x=0$, where $u$ has a kink. At that node the left side is $1/h$, while the hat average of $\rho$ is $0$. The function $\rho$ has missed the charge of the sheet, across which the field jumps. A finite jump in the density, as at an abrupt doping step, is milder. The hypotheses exclude it too, but the three-point equation still holds there if $E$ is continuous, because the function $G$ used for Taylor's formula then stays continuous. That case is not proved here.

## Exact potentials on the whole grid

Let the nodes be $x_j=a+jh$ for $0\le j\le N$, and let $U_j$ be the unknown grid potentials. Suppose that $U_0=u(x_0)$, $U_N=u(x_N)$ and

$$-\frac{U_{j+2}-2U_{j+1}+U_j}{h^2}=\bar\rho_h(x_{j+1})\qquad(j+1<N).$$

The values $u(x_j)$ satisfy the same equations, so the error $e_j=U_j-u(x_j)$ obeys $e_{j+2}=2e_{j+1}-e_j$ with $e_0=0$. By induction $e_j=j\,e_1$. For $N\ge1$, the condition $0=e_N=N e_1$ forces $e_1=0$, and every error vanishes. For $N=0$ the only node is a boundary node. Conversely, if $U_j=u(x_j)$ at all nodes, the boundary conditions are immediate and the equations are those already shown for $u$.

```lean
/-- On a grid of `N` steps, a grid function has the exact boundary values and solves the
three-point equations with hat-averaged charge if and only if it equals the continuum
potential at every node. -/
theorem grid_solution_iff_nodally_exact {u E ρ : ℝ → ℝ} (hE : ∀ y, HasDerivAt u (-E y) y)
    (hρ : ∀ y, HasDerivAt E (ρ y) y) (hc : Continuous ρ) {h : ℝ} (hh : 0 < h)
    (a : ℝ) (N : ℕ) (U : ℕ → ℝ) :
    ((U 0 = u a ∧ U N = u (a + N * h)) ∧ ∀ j : ℕ, j + 1 < N →
      -(U (j + 2) - 2 * U (j + 1) + U j) / h ^ 2 = hatAverage h ρ (a + (j + 1) * h)) ↔
    ∀ j : ℕ, j ≤ N → U j = u (a + j * h) := by
  have key : ∀ j : ℕ, -(u (a + (j + 2) * h) - 2 * u (a + (j + 1) * h) + u (a + j * h)) / h ^ 2
      = hatAverage h ρ (a + (j + 1) * h) := by
    intro j
    have p := three_point_poisson hE hρ hc hh (a + (j + 1) * h)
    rwa [show a + ((j : ℝ) + 1) * h + h = a + (j + 2) * h by ring,
      show a + ((j : ℝ) + 1) * h - h = a + j * h by ring] at p
  constructor
  · rintro ⟨⟨h0, hN⟩, hU⟩ j hj
    -- the nodal error has vanishing second difference, hence is linear in the index
    obtain ⟨e, he⟩ : ∃ e : ℕ → ℝ, ∀ j, e j = U j - u (a + j * h) := ⟨_, fun _ => rfl⟩
    have e0 : e 0 = 0 := by rw [he, h0]; simp
    have eN : e N = 0 := by rw [he, hN, sub_self]
    have step : ∀ j, j + 1 < N → e (j + 1 + 1) = 2 * e (j + 1) - e j := by
      intro j hj
      have h2 := (div_left_inj' (pow_ne_zero 2 hh.ne')).mp ((hU j hj).trans (key j).symm)
      change e (j + 2) = _
      rw [he (j + 2), he (j + 1), he j]
      push_cast
      linarith
    have lin : ∀ j : ℕ, j + 1 ≤ N → e j = j * e 1 ∧ e (j + 1) = (j + 1) * e 1 := by
      intro j
      induction j with
      | zero => intro _; simp [e0]
      | succ j ih =>
        intro hj
        obtain ⟨p, q⟩ := ih (by omega)
        have r := step j (by omega)
        refine ⟨by push_cast; exact q, ?_⟩
        push_cast
        linear_combination r + 2 * q - p
    have ej : e j = 0 := by
      rcases N with _ | m
      · obtain rfl : j = 0 := by omega
        exact e0
      · have q := (lin m le_rfl).2
        rw [eN] at q
        have hm : (m : ℝ) + 1 ≠ 0 := by positivity
        have e1 : e 1 = 0 := (mul_eq_zero.mp q.symm).resolve_left hm
        rcases Nat.lt_or_ge j (m + 1) with hlt | hge
        · rw [(lin j (by omega)).1, e1, mul_zero]
        · obtain rfl : j = m + 1 := by omega
          exact eN
    rw [he] at ej
    linarith
  · intro H
    refine ⟨⟨by simpa using H 0 (Nat.zero_le _), H N le_rfl⟩, fun j hj => ?_⟩
    have k := key j
    rw [H (j + 2) (by omega), H (j + 1) (by omega), H j (by omega)]
    push_cast
    exact k
```

The theorem is an equivalence: the nodal values of $u$ solve the grid problem, and nothing else does. `U` is a function on all natural numbers, but only its values up to `N` enter. In the proof, `key` is the three-point equation for $u$ at $x_{j+1}$, `step` is the recursion for the error, and `lin` carries the linear formula for two consecutive indices through the induction.

The continuum potential $u$ is assumed to be given, with its boundary values known exactly. The averages are exact integrals, so quadrature error and rounding are not covered. Nor are variable permittivity and higher dimensions.

## What point sampling changes for a quadratic charge

To compare the average with the nodal density, a test case with a closed form is useful. It needs the derivative of a shifted power, $\frac{d}{dy}(y-x)^{n+1}=(n+1)(y-x)^n$.

```lean
/-- The derivative of a positive power of the displacement `y - x` from the node `x`. -/
theorem hasDerivAt_shift_pow (x : ℝ) (n : ℕ) (y : ℝ) :
    HasDerivAt (fun y => (y - x) ^ (n + 1)) ((n + 1) * (y - x) ^ n) y :=
  (((hasDerivAt_id' y).sub_const x).fun_pow (n + 1)).congr_deriv (by simp)
```

Let $\rho(y)=a+b(y-x)+c(y-x)^2$, where $a$ now denotes the density at the node $x$. The quartic

$$v(y)=\frac a2(y-x)^2+\frac b6(y-x)^3+\frac c{12}(y-x)^4$$

satisfies $v''=\rho$. In its second difference at $x$ the cubic terms cancel and $v(x)=0$, which leaves $a h^2+c h^4/6$. By the hat-integral formula,

$$\bar\rho_h(x)=a+\frac{c\,h^2}{6}.$$

```lean
/-- For a quadratic charge the hat average is the nodal value `a` plus `c h² / 6`. -/
theorem hatAverage_quadratic {h : ℝ} (hh : 0 < h) (a b c x : ℝ) :
    hatAverage h (fun y => a + b * (y - x) + c * (y - x) ^ 2) x = a + c * h ^ 2 / 6 := by
  have q := hasDerivAt_shift_pow x
  -- a quartic whose second derivative is this charge
  have p := second_difference_eq_integral
    (u := fun y => a / 2 * (y - x) ^ 2 + b / 6 * (y - x) ^ 3 + c / 12 * (y - x) ^ 4)
    (u' := fun y => a * (y - x) ^ 1 + b / 2 * (y - x) ^ 2 + c / 3 * (y - x) ^ 3)
    (f := fun y => a + b * (y - x) + c * (y - x) ^ 2)
    (fun y => ((((q 1 y).const_mul (a / 2)).fun_add ((q 2 y).const_mul (b / 6))).fun_add
      ((q 3 y).const_mul (c / 12))).congr_deriv (by push_cast; ring))
    (fun y => ((((q 0 y).const_mul a).fun_add ((q 1 y).const_mul (b / 2))).fun_add
      ((q 2 y).const_mul (c / 3))).congr_deriv (by push_cast; ring))
    (by fun_prop) hh.le x
  refine (congrArg (· / h ^ 2) p.symm).trans ?_
  rw [div_eq_iff (pow_ne_zero 2 hh.ne')]
  ring
```

The proof supplies $v$, $v'$ and $v''$ explicitly to `second_difference_eq_integral`, so the integral with the absolute value is never computed directly.

A grid with one interior node shows the effect. Take $\rho(x)=x^2$ on $[0,1]$ with $u(0)=u(1)=0$, so that $u(x)=(x-x^4)/12$ and $u(1/2)=7/192$. With $h=1/2$ the grid equation is $8U_1=\text{charge}$.

- The hat average is $\tfrac14+\tfrac1{24}=\tfrac7{24}$, which gives $U_1=\tfrac7{192}$, the exact value.
- The nodal density is $\tfrac14$, which gives $U_1=\tfrac6{192}$, too small by one part in seven.

## A bound for smooth charges

For a general density, the quadratic case serves as a bound from each side. This takes two inequalities.

First, a function with nonnegative second derivative lies on or above its tangent. By Taylor's formula,

$$u(x+s)-u(x)-s\,u'(x)=\int_0^s(s-t)\,u''(x+t)\,dt .$$

For $s\ge0$ the integrand is nonnegative. For $s<0$ the integral equals $\int_s^0(t-s)\,u''(x+t)\,dt$, which is nonnegative too.

```lean
/-- If the continuous second derivative of a function is nonnegative within distance `|s|` of `x`,
then its value at `x + s` is at least that of the tangent line drawn at `x`. -/
theorem tangent_le {u u' f : ℝ → ℝ} (hu : ∀ y, HasDerivAt u (u' y) y)
    (hu' : ∀ y, HasDerivAt u' (f y) y) (hf : Continuous f) (x s : ℝ)
    (hpos : ∀ t, |t| ≤ |s| → 0 ≤ f (x + t)) : u x + s * u' x ≤ u (x + s) := by
  have p := taylor_integral hu hu' hf x s
  have n : 0 ≤ ∫ t in (0 : ℝ)..s, (s - t) * f (x + t) := by
    rcases le_total 0 s with hs | hs
    · exact intervalIntegral.integral_nonneg hs fun t ht => mul_nonneg (sub_nonneg.2 ht.2)
        (hpos t (by rw [abs_of_nonneg ht.1, abs_of_nonneg hs]; exact ht.2))
    · rw [intervalIntegral.integral_symm, ← intervalIntegral.integral_neg]
      refine intervalIntegral.integral_nonneg hs fun t ht => ?_
      have k := hpos t (by rw [abs_of_nonpos ht.2, abs_of_nonpos hs]; linarith [ht.1])
      nlinarith [mul_nonneg (sub_nonneg.2 ht.1) k]
  linarith
```

Here `u` stands for any twice continuously differentiable function, and the sign of its second derivative is needed only within distance $|s|$ of $x$.

Second, the average preserves order. Since $h-|s|\ge0$ on $[-h,h]$, the inequality $f\le g$ on $[x-h,x+h]$ implies $\bar f_h(x)\le\bar g_h(x)$. In the docstrings below, "the stencil" means this whole interval, not just its three nodes.

```lean
/-- If one continuous charge density is at most another throughout the stencil, then its hat average
is at most the other's. -/
theorem hatAverage_mono {f g : ℝ → ℝ} (hf : Continuous f) (hg : Continuous g) {h : ℝ}
    (hh : 0 < h) (x : ℝ) (H : ∀ s, |s| ≤ h → f (x + s) ≤ g (x + s)) :
    hatAverage h f x ≤ hatAverage h g x := by
  have hi : ∀ k : ℝ → ℝ, Continuous k →
      IntervalIntegrable (fun s => (h - |s|) * k (x + s)) volume (-h) h := by
    intro k hk
    have hc : Continuous fun s => k (x + s) := by fun_prop
    exact ((continuous_const.sub continuous_abs).mul hc).intervalIntegrable _ _
  refine div_le_div_of_nonneg_right ?_ (sq_nonneg h)
  refine intervalIntegral.integral_mono_on (by linarith) (hi f hf) (hi g hg) fun s hs => ?_
  have hs' : |s| ≤ h := abs_le.2 ⟨hs.1, hs.2⟩
  exact mul_le_mul_of_nonneg_left (H s hs') (sub_nonneg.2 hs')
```

Now let $|\rho''|\le M$ on $[x-h,x+h]$. The functions $\frac M2(y-x)^2-\rho(y)$ and $\frac M2(y-x)^2+\rho(y)$ have second derivatives $M-\rho''\ge0$ and $M+\rho''\ge0$ there. Their tangent inequalities at $x$ give, for $|s|\le h$,

$$\rho(x)+s\rho'(x)-\frac M2s^2\;\le\;\rho(x+s)\;\le\;\rho(x)+s\rho'(x)+\frac M2s^2 .$$

Averaging all three members, with $c=\mp M/2$ in the quadratic formula, yields

$$|\bar\rho_h(x)-\rho(x)|\le\frac{M h^2}{12}.$$

```lean
/-- If the second derivative of the charge is bounded by `M` on the stencil, the hat average
and the nodal charge differ by at most `M h² / 12`. -/
theorem point_sampling_error {ρ ρ' ρ'' : ℝ → ℝ} (hρ : ∀ y, HasDerivAt ρ (ρ' y) y)
    (hρ' : ∀ y, HasDerivAt ρ' (ρ'' y) y) (hc : Continuous ρ'') {h M : ℝ} (hh : 0 < h) (x : ℝ)
    (hM : ∀ t, |t| ≤ h → |ρ'' (x + t)| ≤ M) :
    |hatAverage h ρ x - ρ x| ≤ M * h ^ 2 / 12 := by
  have cρ : Continuous ρ := continuous_iff_continuousAt.2 fun y => (hρ y).continuousAt
  have q : ∀ y, HasDerivAt (fun y => M / 2 * (y - x) ^ 2) (M * (y - x)) y := fun y =>
    ((hasDerivAt_shift_pow x 1 y).const_mul (M / 2)).congr_deriv (by push_cast; ring)
  have q' : ∀ y, HasDerivAt (fun y => M * (y - x)) M y := fun y =>
    (((hasDerivAt_id' y).sub_const x).const_mul M).congr_deriv (mul_one M)
  -- Taylor parabolas enclose the charge from above and below
  have up := hatAverage_mono (g := fun y => ρ x + ρ' x * (y - x) + M / 2 * (y - x) ^ 2)
    cρ (by fun_prop) hh x (fun s hs => by
      have t := tangent_le (fun y => (q y).fun_sub (hρ y)) (fun y => (q' y).fun_sub (hρ' y))
        (continuous_const.sub hc) x s
        (fun t ht => sub_nonneg.2 (abs_le.1 (hM t (ht.trans hs))).2)
      beta_reduce at t ⊢
      linarith)
  have lo := hatAverage_mono (f := fun y => ρ x + ρ' x * (y - x) + (-(M / 2)) * (y - x) ^ 2)
    (by fun_prop) cρ hh x (fun s hs => by
      have t := tangent_le (fun y => (q y).fun_add (hρ y)) (fun y => (q' y).fun_add (hρ' y))
        (continuous_const.add hc) x s (fun t ht => by
          have k := (abs_le.1 (hM t (ht.trans hs))).1
          change 0 ≤ M + ρ'' (x + t)
          linarith)
      beta_reduce at t ⊢
      linarith)
  rw [hatAverage_quadratic hh] at up lo
  rw [abs_le]
  constructor <;> linarith

end

end HatAveragedPoisson
```

In the proof, `up` and `lo` are the averaged upper and lower parabola bounds. The theorem asks for a density with a continuous second derivative, which is more than nodal exactness needs. It bounds the change in the right-hand side of the grid equation, not the resulting error in the potential.

The constant $1/12$ is the best possible, because a quadratic density with $c=M/2$ attains it. The example above does so: there $M=2$ and $h=1/2$, and the bound $1/24$ equals the difference between the two charges.

```lean
#print axioms HatAveragedPoisson.three_point_poisson
#print axioms HatAveragedPoisson.grid_solution_iff_nodally_exact
#print axioms HatAveragedPoisson.point_sampling_error
```

```
'HatAveragedPoisson.three_point_poisson' depends on axioms: [propext, Classical.choice, Quot.sound]
'HatAveragedPoisson.grid_solution_iff_nodally_exact' depends on axioms: [propext, Classical.choice, Quot.sound]
'HatAveragedPoisson.point_sampling_error' depends on axioms: [propext, Classical.choice, Quot.sound]
```
